import Mathlib

/-!
# Second-order energy of the electron gas: excitation energy and prefactor of the direct term

N electrons fill a periodic cube of side L and volume Ω = L³ with a neutralising background (Hartree atomic units). The Fermi wave number k_F obeys N/Ω = k_F³/(3π²). The Coulomb interaction v(q) = 4π/(Ωq²) is treated in second order with free-electron energies. A double excitation takes wave vectors k and −p to k + q and −p − q, costing kinetic energy Δ. The direct term is E_d = −2 Σ v(q)²/Δ, summed over allowed k, p and q ≠ 0.

The variables k1, k2, k3, p1, p2, p3 and q1, q2, q3 are the Cartesian components of k, p and the momentum transfer q. The variable hh = 2π/(L k_F) is the wave-vector lattice spacing in units of k_F, so Ωk_F³ = 8π³/hh³ and N = 8π/(3hh³). With momenta in units of k_F, E_d/N is −2(4π)²/((Ωk_F³)²N) times Σ 1/(q⁴Δ).
-/

open Real

namespace SecondOrderEnergyOfTheElectron

/-- The kinetic energy of the double excitation, Δ = (|k + q|² − |k|² + |p + q|² − |p|²)/2, equals the scalar product q·(k + p + q). -/
theorem excitation_energy_eq_dot_product (k1 k2 k3 p1 p2 p3 q1 q2 q3 : ℝ) :
    ((k1 + q1) ^ 2 + (k2 + q2) ^ 2 + (k3 + q3) ^ 2 - k1 ^ 2 - k2 ^ 2 - k3 ^ 2 + (p1 + q1) ^ 2 + (p2 + q2) ^ 2 + (p3 + q3) ^ 2 - p1 ^ 2 - p2 ^ 2 - p3 ^ 2) / 2 = q1 * (k1 + p1 + q1) + q2 * (k2 + p2 + q2) + q3 * (k3 + p3 + q3) := by
  ring

/-- For hh > 0, with Ωk_F³ = 8π³/hh³ and N = 8π/(3hh³) inserted, the magnitude 2(4π)²/((Ωk_F³)²N) of the prefactor of the direct energy per electron equals 3hh⁹/(16π⁵). -/
theorem direct_term_prefactor_per_electron (hh : ℝ) (hhh : 0 < hh) :
    2 * (4 * π) ^ 2 / ((8 * π ^ 3 / hh ^ 3) ^ 2 * (8 * π / (3 * hh ^ 3))) = 3 * hh ^ 9 / (16 * π ^ 5) := by
  field_simp
  ring

end SecondOrderEnergyOfTheElectron
